import Mathlib

/-!
# Poincaré–Hopf sums from the Morse counts of an electron density

Consider a smooth, positive electron density with non-degenerate critical points: n maxima, b bond points, r ring points and c cage points, with k = 0, 1, 2, 3 positive curvatures respectively. The density is either periodic (a crystal, counted per cell) or, far out, decreases radially to zero (a molecule). Morse theory assigns each critical point a k-dimensional cell of a cell complex. The symbols q1, q2, q3 are the ranks of the boundary maps from 1-cells to 0-cells, 2-cells to 1-cells and 3-cells to 2-cells; the theorems treat them as arbitrary real numbers.

The following Morse counts are taken as given. For a crystal, with Betti numbers (1,3,3,1): n = 1+q1, b = 3+q1+q2, r = 3+q2+q3, c = 1+q3. For a molecule, with Betti numbers (1,0,0,0): n = 1+q1, b = q1+q2, r = q2+q3, c = q3.
-/

open Real

namespace PoincarHopfSumsFromTheMorse

/-- With the Morse counts of a crystal, maxima and ring points together equal bond and cage points together, n + r = b + c, for any q1, q2, q3. -/
theorem crystal_morse_counts_maxima_plus_rings_eq_bonds_plus_cages (q1 q2 q3 : ℝ) :
    1 + q1 + (3 + q2 + q3) = 3 + q1 + q2 + (1 + q3) := by
  ring

/-- With the Morse counts of a molecule, the alternating sum n − b + r − c equals 1 for any q1, q2, q3. -/
theorem molecule_morse_counts_alternating_sum_eq_one (q1 q2 q3 : ℝ) :
    1 + q1 - (q1 + q2) + (q2 + q3) - q3 = 1 := by
  ring

end PoincarHopfSumsFromTheMorse
